import Mathlib

/-!
# Fluctuations of temperature, volume, entropy and pressure at fixed particle number

A body with fixed particle number exchanges energy and volume with a reservoir. Ts and Vs are its equilibrium temperature and volume, Cv and Cp its heat capacities at constant volume and pressure, kap and kS its isothermal and adiabatic compressibilities, and bb = (∂P/∂T)_V. Ts, Vs, Cv, kap and bb are assumed positive. The thermal expansion coefficient is al = (1/V)(∂V/∂T)_P, and aa = Ts·Vs·al/Cp.

The deviations from equilibrium are x = δT, y = δV, dS = δS and dP = δP. The premises are the first-order relations dS = (Cv/Ts)·x + bb·y and dP = bb·x − y/(Vs·kap), and the thermodynamic relations Cp = Cv + Ts·Vs·kap·bb², al = bb·kap and kS = kap·Cv/Cp.

For a large body, a fluctuation has weight proportional to exp[−(δT·δS − δP·δV)/(2k·Ts)], with k Boltzmann's constant. The theorems are algebraic steps in expressing this exponent through δS and δP.
-/

open Real

namespace FluctuationsOfTemperatureVolumeEntropyAnd

/-- Given C_P = C_V + T·V·κ_T·b² and κ_S = κ_T·C_V/C_P, with b = (∂P/∂T)_V, the inverse adiabatic compressibility is 1/κ_S = 1/κ_T + T·V·b²/C_V. -/
theorem inverse_adiabatic_compressibility (Ts Vs Cv kap bb Cp kS : ℝ) (hTs : 0 < Ts) (hVs : 0 < Vs) (hCv : 0 < Cv) (hkap : 0 < kap)
    (hbb : 0 < bb) (eCp : Cp = Cv + Ts * Vs * kap * bb ^ 2) (ekS : kS = kap * Cv / Cp) :
    1 / kS = 1 / kap + Ts * Vs * bb ^ 2 / Cv := by
  subst ekS eCp
  field_simp

/-- The first-order relations for δS and δP give the temperature deviation as δT = (T/C_P)·δS + a·δP, where a = T·V·α/C_P and α is the thermal expansion coefficient. -/
theorem temperature_deviation_from_entropy_and_pressure (Ts Vs Cv kap bb x y Cp al aa dP dS : ℝ) (hTs : 0 < Ts) (hVs : 0 < Vs) (hCv : 0 < Cv)
    (hkap : 0 < kap) (hbb : 0 < bb) (eCp : Cp = Cv + Ts * Vs * kap * bb ^ 2)
    (eal : al = bb * kap) (eaa : aa = Ts * Vs * al / Cp) (edP : dP = bb * x - y / (Vs * kap))
    (edS : dS = Cv / Ts * x + bb * y) :
    Ts / Cp * dS + aa * dP = x := by
  subst edS edP eaa eal eCp
  field_simp
  ring

/-- The first-order relations for δS and δP give the volume deviation as δV = a·δS − V·κ_S·δP, where a = T·V·α/C_P. -/
theorem volume_deviation_from_entropy_and_pressure (Ts Vs Cv kap bb x y Cp al aa dP dS kS : ℝ) (hTs : 0 < Ts) (hVs : 0 < Vs) (hCv : 0 < Cv)
    (hkap : 0 < kap) (hbb : 0 < bb) (eCp : Cp = Cv + Ts * Vs * kap * bb ^ 2)
    (eal : al = bb * kap) (eaa : aa = Ts * Vs * al / Cp) (edP : dP = bb * x - y / (Vs * kap))
    (edS : dS = Cv / Ts * x + bb * y) (ekS : kS = kap * Cv / Cp) :
    aa * dS - Vs * kS * dP = y := by
  subst ekS edS edP eaa eal eCp
  field_simp
  ring

/-- Under the first-order relations, the quadratic form δT·δS − δP·δV equals T·δS²/C_P + V·κ_S·δP², with no mixed term in δS·δP. -/
theorem fluctuation_form_diagonal_in_entropy_and_pressure (Ts Vs Cv kap bb x y Cp dP dS kS : ℝ) (hTs : 0 < Ts) (hVs : 0 < Vs) (hCv : 0 < Cv)
    (hkap : 0 < kap) (hbb : 0 < bb) (eCp : Cp = Cv + Ts * Vs * kap * bb ^ 2)
    (edP : dP = bb * x - y / (Vs * kap)) (edS : dS = Cv / Ts * x + bb * y)
    (ekS : kS = kap * Cv / Cp) :
    x * dS - dP * y = Ts * dS ^ 2 / Cp + Vs * kS * dP ^ 2 := by
  subst ekS edS edP eCp
  field_simp
  ring

end FluctuationsOfTemperatureVolumeEntropyAnd
